import Mathlib

/-!
# Fluorine and product balances at the endpoint of a chamber clean

A well-mixed chamber of volume Vs receives Gs fluorine atoms per second and is pumped at constant volumetric speed Ss. With n the F atom density, a film consumes atoms at rate kes·n, releasing bs product particles per atom, and the walls recombine atoms to F₂ at rate kws·n. The gas is steady until the endpoint, when the film reaction stops abruptly; tt is the time since then.

Us = kes/(Ss+kws+kes) is the fraction of the supply that the film consumes before the endpoint, and rq is a prescribed value of this fraction. rs = kws/(Ss+kws) is the fraction of the remaining atoms that recombines. The time constants are taus = Vs/Ss and tauFs = (1−rs)·taus. nFt and nPt are the number densities of free F atoms and of all products at time tt.
-/

open Real

namespace FluorineAndProductBalancesAtThe

/-- After the endpoint, the F atom density nFt = (Gs/Ss)·(1 − rs)·(1 − Us·exp(−tt/tauFs)) satisfies the balance of supply, pumping and wall recombination: Vs times its time derivative equals Gs − (Ss + kws)·nFt. -/
theorem atom_density_satisfies_balance_after_endpoint (Gs Ss kes kws Vs tt Us rs taus tauFs nFt : ℝ) (hGs : 0 < Gs) (hSs : 0 < Ss)
    (hkes : 0 < kes) (hkws : 0 < kws) (hVs : 0 < Vs) (htt : 0 < tt) (hne : tauFs ≠ 0)
    (hne1 : (1 - kws / (Ss + kws)) * (Vs / Ss) ≠ 0) (eUs : Us = kes / (Ss + kws + kes))
    (ers : rs = kws / (Ss + kws)) (etaus : taus = Vs / Ss) (etauFs : tauFs = (1 - rs) * taus)
    (enFt : nFt = Gs / Ss * (1 - rs) * (1 - Us * exp ((-tt) / tauFs))) :
    Vs * deriv (fun tt ↦ Gs / Ss * (1 - kws / (Ss + kws)) * (1 - kes / (Ss + kws + kes) * exp ((-tt) / ((1 - kws / (Ss + kws)) * (Vs / Ss))))) tt = Gs - (Ss + kws) * nFt := by
  subst enFt etauFs etaus ers eUs
  have hder : HasDerivAt (fun tt ↦ Gs / Ss * (1 - kws / (Ss + kws)) * (1 - kes / (Ss + kws + kes) * exp ((-tt) / ((1 - kws / (Ss + kws)) * (Vs / Ss))))) _ tt :=
    ((((hasDerivAt_id' _).fun_neg.div_const ((1 - kws / (Ss + kws)) * (Vs / Ss))).exp.const_mul (kes / (Ss + kws + kes))).const_sub 1).const_mul (Gs / Ss * (1 - kws / (Ss + kws)))
  rw [hder.deriv]
  grind

/-- After the endpoint, the product density nPt = (Gs/Ss)·bs·Us·exp(−tt/taus) satisfies the balance for removal by pumping alone: Vs times its time derivative equals −Ss·nPt. -/
theorem product_density_satisfies_balance_after_endpoint (Gs Ss kes kws bs Vs tt Us taus nPt : ℝ) (hGs : 0 < Gs) (hSs : 0 < Ss) (hkes : 0 < kes)
    (hkws : 0 < kws) (hbs : 0 < bs) (hVs : 0 < Vs) (htt : 0 < tt)
    (eUs : Us = kes / (Ss + kws + kes)) (etaus : taus = Vs / Ss)
    (enPt : nPt = Gs / Ss * bs * Us * exp ((-tt) / taus)) :
    Vs * deriv (fun tt ↦ Gs / Ss * bs * (kes / (Ss + kws + kes)) * exp ((-tt) / (Vs / Ss))) tt = (-Ss) * nPt := by
  subst enPt etaus eUs
  have hder : HasDerivAt (fun tt ↦ Gs / Ss * bs * (kes / (Ss + kws + kes)) * exp ((-tt) / (Vs / Ss))) _ tt :=
    ((hasDerivAt_id' _).fun_neg.div_const (Vs / Ss)).exp.const_mul (Gs / Ss * bs * (kes / (Ss + kws + kes)))
  rw [hder.deriv]
  field_simp

/-- For any positive wall coefficient kws, choosing the film coefficient as rq·(Ss + kws)/(1 − rq) makes the consumed fraction equal to the prescribed positive value rq, provided the denominators are nonzero. -/
theorem film_coefficient_gives_prescribed_consumed_fraction (Ss kws rq : ℝ) (hSs : 0 < Ss) (hkws : 0 < kws) (hrq : 0 < rq)
    (hne : Ss + kws + rq * (Ss + kws) / (1 - rq) ≠ 0) (hne1 : 1 - rq ≠ 0) :
    rq * (Ss + kws) / (1 - rq) / (Ss + kws + rq * (Ss + kws) / (1 - rq)) = rq := by
  field_simp
  ring

/-- A wall with recombination coefficient kws + kes has the recombined fraction rs + Us·(1 − rs). -/
theorem recombined_fraction_for_sum_of_wall_and_film_coefficients (Ss kes kws Us rs : ℝ) (hSs : 0 < Ss) (hkes : 0 < kes) (hkws : 0 < kws)
    (eUs : Us = kes / (Ss + kws + kes)) (ers : rs = kws / (Ss + kws)) :
    (kws + kes) / (Ss + (kws + kes)) = rs + Us * (1 - rs) := by
  subst ers eUs
  field_simp
  ring

end FluorineAndProductBalancesAtThe
